import Mathlib

/-!
# Three-body momenta and the Yamaguchi pair force

Three particles of equal mass m, with centre of mass at rest, interact through pair forces. Momenta are wave vectors; energies are divided by ħ²/m. The reals k1, k2, k3 are one Cartesian component of the particle momenta, so k3 = −k1−k2. That component of the pairs' relative momenta is p1 = (k2−k3)/2, p2 = (k3−k1)/2, p3 = (k1−k2)/2.

The Yamaguchi pair force is v = −λ|χ⟩⟨χ| with χ(p) = 1/(p²+β²); lam is the strength λ > 0 and bet the inverse range β > 0. At pair energy −κ², the t matrix is tau·|χ⟩⟨χ|, and Js stands for J(κ) = ∫d³p χ(p)²/(p²+κ²). Taken as given are J(κ) = π²/[β(β+κ)²] and the Hilbert–Schmidt norm λπ²/β of v. The strength is fixed by 1/λ = J(g), where g > 0 is the inverse size of the dimer, whose energy is −g².
-/

open Real

namespace ThreeBodyMomentaAndTheYamaguchi

/-- With zero total momentum, the relative momentum of the pair (2, 3) is p1 = k2 + k1/2. -/
theorem relative_momentum_pair_23 (k1 k2 k3 p1 : ℝ) (ek3 : k3 = (-k1) - k2) (ep1 : p1 = (k2 - k3) / 2) :
    p1 = k2 + k1 / 2 := by
  subst ep1 ek3
  ring

/-- With zero total momentum, the relative momentum of the pair (3, 1) is p2 = −k1 − k2/2. -/
theorem relative_momentum_pair_31 (k1 k2 k3 p2 : ℝ) (ek3 : k3 = (-k1) - k2) (ep2 : p2 = (k3 - k1) / 2) :
    p2 = (-k1) - k2 / 2 := by
  subst ep2 ek3
  ring

/-- With zero total momentum, the kinetic energy in one Cartesian direction is the sum of p1² for the pair (2, 3) and 3·k1²/4 for the spectator, particle 1. -/
theorem kinetic_energy_pair_23_plus_spectator (k1 k2 k3 p1 : ℝ) (ek3 : k3 = (-k1) - k2) (ep1 : p1 = (k2 - k3) / 2) :
    (k1 ^ 2 + k2 ^ 2 + k3 ^ 2) / 2 = p1 ^ 2 + 3 * k1 ^ 2 / 4 := by
  subst ep1 ek3
  ring

/-- With zero total momentum, the kinetic energy in one Cartesian direction is the sum of p2² for the pair (3, 1) and 3·k2²/4 for the spectator, particle 2. -/
theorem kinetic_energy_pair_31_plus_spectator (k1 k2 k3 p2 : ℝ) (ek3 : k3 = (-k1) - k2) (ep2 : p2 = (k3 - k1) / 2) :
    (k1 ^ 2 + k2 ^ 2 + k3 ^ 2) / 2 = p2 ^ 2 + 3 * k2 ^ 2 / 4 := by
  subst ep2 ek3
  ring

/-- With zero total momentum, the kinetic energy in one Cartesian direction is k1² + k2² + k1·k2. -/
theorem kinetic_energy_in_two_particle_momenta (k1 k2 k3 : ℝ) (ek3 : k3 = (-k1) - k2) :
    (k1 ^ 2 + k2 ^ 2 + k3 ^ 2) / 2 = k1 ^ 2 + k2 ^ 2 + k1 * k2 := by
  subst ek3
  ring

/-- With zero total momentum, the momentum of particle 1 is the relative momentum of the pair (1, 2) minus half the momentum of particle 3. -/
theorem momentum_1_from_pair_12_and_spectator (k1 k2 k3 p3 : ℝ) (ek3 : k3 = (-k1) - k2) (ep3 : p3 = (k1 - k2) / 2) :
    k1 = p3 - k3 / 2 := by
  subst ep3 ek3
  ring

/-- For positive lam and Js with 1/lam − Js ≠ 0, the coefficient tau = −1/(1/lam − Js) satisfies tau = −lam + lam·Js·tau, the scalar form of the two-body t-matrix equation for the Yamaguchi force. -/
theorem yamaguchi_tau_solves_t_matrix_equation (lam Js tau : ℝ) (hlam : 0 < lam) (hJs : 0 < Js) (hne : 1 / lam - Js ≠ 0)
    (etau : tau = (-1) / (1 / lam - Js)) :
    tau = (-lam) + lam * Js * tau := by
  subst etau
  grind

/-- With the strength fixed by 1/λ = π²/[bet·(bet + g)²], the expression λπ²/bet for the norm of the Yamaguchi force equals (bet + g)². -/
theorem yamaguchi_norm_from_range_and_dimer_size (g bet : ℝ) (hg : 0 < g) (hbet : 0 < bet) :
    π ^ 2 / (bet * (π ^ 2 / (bet * (bet + g) ^ 2))) = (bet + g) ^ 2 := by
  field_simp

end ThreeBodyMomentaAndTheYamaguchi
